import Mathlib

/-!
# The one-electron bond in H₂⁺: nuclear attraction and a Hamiltonian element in spheroidal coordinates

One nonrelativistic electron moves between two fixed nuclei of charge Zs, a distance Rs apart. In atomic units its Hamiltonian is −½∇² − Zs/ra − Zs/rb. The electron has axial coordinate z, measured from the midpoint, and distance rho from the axis; ra and rb are its distances to the nuclei at −Rs/2 and +Rs/2. Its spheroidal coordinates are ξ = xic = (ra + rb)/Rs and η = etc = (ra − rb)/Rs.

For the basis function exp(−al·ξ)/√2 with exponent al > 0, IA0, IA1 and IA2 are the integrals of ξⁿ exp(−2·al·ξ) over ξ ≥ 1 for n = 0, 1, 2. Their closed forms are taken as premises, and aa is the ratio IA2/IA0. The quantity uu is this function's diagonal Hamiltonian matrix element with the factor π·Rs³·IA0/4 removed.
-/

open Real

namespace TheOneElectronBondInH

/-- At a point with rho > 0 and z > 0, and with nonzero denominators, the sum 1/ra + 1/rb of the inverse distances to the nuclei equals 4·xic/[Rs·(xic² − etc²)]. -/
theorem sum_of_inverse_nuclear_distances_in_spheroidal_coordinates (Rs rho z ra rb etc xic : ℝ) (hRs : 0 < Rs) (hrho : 0 < rho) (hz : 0 < z) (hne : rb ≠ 0)
    (hne1 : Rs * (xic ^ 2 - etc ^ 2) ≠ 0) (era : ra = √(rho ^ 2 + (z + Rs / 2) ^ 2))
    (erb : rb = √(rho ^ 2 + (z - Rs / 2) ^ 2)) (eetc : etc = (ra - rb) / Rs)
    (exic : xic = (ra + rb) / Rs) :
    1 / ra + 1 / rb = 4 * xic / (Rs * (xic ^ 2 - etc ^ 2)) := by
  subst exic eetc erb era
  grind

/-- Given the closed forms of IA0, IA1 and IA2, the sum of the kinetic term (2/Rs²)·al²·(IA2 − IA0) and the attraction term −(4·Zs/Rs)·IA1, divided by IA0, equals uu = (2·al + 1)·[1/Rs² − 2·Zs/(al·Rs)]. -/
theorem kinetic_plus_attraction_terms_of_first_basis_function_closed_form (al Rs Zs IA0 IA1 aa IA2 uu : ℝ) (hal : 0 < al) (hRs : 0 < Rs) (hZs : 0 < Zs)
    (eIA0 : IA0 = exp ((-2) * al) / (2 * al)) (eIA1 : IA1 = IA0 * (1 + 1 / (2 * al)))
    (eaa : aa = 1 + 1 / al + 1 / (2 * al ^ 2)) (eIA2 : IA2 = aa * IA0)
    (euu : uu = (2 * al + 1) * (1 / Rs ^ 2 - 2 * Zs / (al * Rs))) :
    (2 / Rs ^ 2 * al ^ 2 * (IA2 - IA0) - 4 * Zs / Rs * IA1) / IA0 = uu := by
  subst euu eIA2 eaa eIA1 eIA0
  field_simp
  ring

end TheOneElectronBondInH
